import Mathlib

/-!
# Level gaps and mean versus maximum kinetic energy of the Morse oscillator

Two nuclei of reduced mass μ vibrate, without rotating, in the Morse potential D[1 − exp(−a(r − rₑ))]². Put β = ħ²/(2μ), λ = √(D/β)/a and s = (v + ½)/λ, where v is the vibrational quantum number. The bound levels on the whole line, measured from the potential minimum, are taken as known: Eᵥ = D·s(2 − s), with 0 < s < 1. The Hellmann–Feynman theorem is also assumed, giving the mean kinetic energy ⟨T⟩ = β·∂Eᵥ/∂β. The largest classical kinetic energy, reached at the bottom of the well, is T_max = Eᵥ.

Dd is the well depth D, and aa is the inverse length a. In morse_mean_kinetic_energy, b is β and y is v + ½, so s = y·aa·√(b/Dd). In morse_level_gap, b is instead λ, and n is v.
-/

open Real

namespace LevelGapsAndMeanVersusMaximum

/-- For the Morse level Eᵥ = D·s(2 − s) with s = (v + ½)·a·√(β/D), the Hellmann–Feynman expression β·∂Eᵥ/∂β for the mean kinetic energy, taken at fixed v, D and a, equals D·s(1 − s). -/
theorem morse_mean_kinetic_energy (y b Dd aa : ℝ) (hy : 0 < y) (hb : 0 < b) (hDd : 0 < Dd) (haa : 0 < aa) :
    b * deriv (fun b ↦ Dd * (y * aa * √(b / Dd)) * (2 - y * aa * √(b / Dd))) b = Dd * (y * aa * √(b / Dd)) * (1 - y * aa * √(b / Dd)) := by
  have hder : HasDerivAt (fun b ↦ Dd * (y * aa * √(b / Dd)) * (2 - y * aa * √(b / Dd))) _ b :=
    (((((hasDerivAt_id' _).div_const Dd).sqrt (by positivity)).const_mul (y * aa)).const_mul Dd).fun_mul (((((hasDerivAt_id' _).div_const Dd).sqrt (by positivity)).const_mul (y * aa)).const_sub 2)
  rw [hder.deriv]
  grind

/-- The gap Eᵥ − Eᵥ₋₁ between successive Morse levels equals (2D/λ)(1 − v/λ). -/
theorem morse_level_gap (b Dd n : ℝ) (hb : 0 < b) (hDd : 0 < Dd) (hn : 0 < n) :
    Dd * ((n + 1 / 2) / b) * (2 - (n + 1 / 2) / b) - Dd * ((n - 1 / 2) / b) * (2 - (n - 1 / 2) / b) = 2 * Dd / b * (1 - n / b) := by
  ring

/-- The ratio of the largest classical kinetic energy D·s(2 − s) to the mean kinetic energy D·s(1 − s) equals 2 + s/(1 − s). -/
theorem max_to_mean_kinetic_energy_ratio (Dd s : ℝ) (hDd : 0 < Dd) (hs : 0 < s) (hne : Dd * s * (1 - s) ≠ 0) (hne1 : 1 - s ≠ 0) :
    Dd * s * (2 - s) / (Dd * s * (1 - s)) = 2 + s / (1 - s) := by
  field_simp
  ring

/-- The derivative of the ratio T_max/⟨T⟩ = 2 + s/(1 − s) with respect to s is 1/(1 − s)². -/
theorem max_to_mean_kinetic_energy_ratio_derivative (s : ℝ) (hs : 0 < s) (hne : 1 - s ≠ 0) (hne1 : (1 - s) ^ 2 ≠ 0) :
    deriv (fun s ↦ 2 + s / (1 - s)) s = 1 / (1 - s) ^ 2 := by
  have hder : HasDerivAt (fun s ↦ 2 + s / (1 - s)) _ s :=
    ((hasDerivAt_id' _).fun_div ((hasDerivAt_id' _).const_sub 1) hne).const_add 2
  rw [hder.deriv]
  ring

/-- At fixed well depth D, the derivative of the mean kinetic energy D·s(1 − s) with respect to s is D(1 − 2s). -/
theorem mean_kinetic_energy_derivative (Dd s : ℝ) (hDd : 0 < Dd) (hs : 0 < s) :
    deriv (fun s ↦ Dd * s * (1 - s)) s = Dd * (1 - 2 * s) := by
  have hder : HasDerivAt (fun s ↦ Dd * s * (1 - s)) _ s :=
    ((hasDerivAt_id' _).const_mul Dd).fun_mul ((hasDerivAt_id' _).const_sub 1)
  rw [hder.deriv]
  ring

end LevelGapsAndMeanVersusMaximum
